import Mathlib

/-!
# Parabolic gap between a silicon die and a flat grating

A thinned silicon die lies below a flat grating, with its coated face towards the grating. The gap between the grating and this face, measured perpendicular to the grating, is modelled along one direction in the grating plane by the parabola ww + kk·(yy − ye)²/2. Here yy is the coordinate along that direction, with its zero at the middle of the die, ww is the smallest gap of the parabola, ye is the coordinate where it occurs, and kk is the second derivative of the gap with respect to yy. LL is the extent of the die along the same direction, and wl and wr are the gaps at its ends, at −LL/2 and LL/2. The chord is the straight line through the two end points of the gap profile. The quantities kk, ww, ye, yy and LL are taken as positive.
-/

open Real

namespace ParabolicGapBetweenASiliconDie

/-- The derivative of the parabolic gap with respect to the coordinate yy is kk·yy − kk·ye. -/
theorem gap_slope_of_parabolic_profile (kk ww ye yy : ℝ) (hkk : 0 < kk) (hww : 0 < ww) (hye : 0 < ye) (hyy : 0 < yy) :
    deriv (fun yy ↦ ww + kk * (yy - ye) ^ 2 / 2) yy = kk * yy - kk * ye := by
  have hder : HasDerivAt (fun yy ↦ ww + kk * (yy - ye) ^ 2 / 2) _ yy :=
    (((((hasDerivAt_id' _).sub_const ye).fun_pow 2).const_mul kk).div_const 2).const_add ww
  rw [hder.deriv]
  ring

/-- At the coordinate yy, the gap on the chord minus the gap on the parabola is kk·(LL²/4 − yy²)/2. -/
theorem chord_gap_sub_parabolic_gap (kk ww ye yy LL wl wr : ℝ) (hkk : 0 < kk) (hww : 0 < ww) (hye : 0 < ye) (hyy : 0 < yy)
    (hLL : 0 < LL) (ewl : wl = ww + kk * ((-LL) / 2 - ye) ^ 2 / 2)
    (ewr : wr = ww + kk * (LL / 2 - ye) ^ 2 / 2) :
    wl + (wr - wl) * (yy + LL / 2) / LL - ww - kk * (yy - ye) ^ 2 / 2 = kk * (LL ^ 2 / 4 - yy ^ 2) / 2 := by
  subst ewr ewl
  field_simp
  ring

end ParabolicGapBetweenASiliconDie
